import Mathlib

/-!
# Resta's screening function and its ratio to Kerker's function

A point charge Z sits in a homogeneous electron gas (Hartree atomic units, linear response, no exchange or correlation). In Resta's semiconductor model, the Thomas–Fermi relation holds within the screening radius Rr; outside, the induced density vanishes and the potential is Z/(ee·r), where ee is the long-wavelength dielectric constant. Here k is the Thomas–Fermi wave number and q the wave number of a Fourier component.

The model's induced electron density, δn(q) = Z·k²·[1 − sin(q·Rr)/(ee·q·Rr)]/(q² + k²), is taken as given. Resta's function is the inverse dielectric function P_R = 1 − δn(q)/Z, and pp stands for its value at q. An electron's total potential energy is then −4π·Z·pp/q², and 4π/q² is the Coulomb kernel. Kerker's function, P_K = q²/(q² + k²), is the inverse dielectric function of a Thomas–Fermi metal. The variable y stands for q·Rr.
-/

open Real

namespace RestaSScreeningFunctionAndIts

/-- With the model's induced density, 1 − δn(q)/Z equals Resta's function in the form [q² + k²·sin(q·Rr)/(ee·q·Rr)]/(q² + k²). -/
theorem resta_function_from_induced_density (k q Rr ee : ℝ) (hk : 0 < k) (hq : 0 < q) (hRr : 0 < Rr) (hee : 0 < ee) :
    1 - k ^ 2 * (1 - sin (q * Rr) / (ee * q * Rr)) / (q ^ 2 + k ^ 2) = (q ^ 2 + k ^ 2 * sin (q * Rr) / (ee * q * Rr)) / (q ^ 2 + k ^ 2) := by
  field_simp
  ring

/-- Let χ₀ be the ratio of the induced density Z·(1 − pp) to the total potential energy −4π·Z·pp/q², with pp > 0. Then 1 − (4π/q²)·χ₀ equals the dielectric function 1/pp. -/
theorem one_sub_coulomb_kernel_mul_response_eq_dielectric_function (q Z pp : ℝ) (hq : 0 < q) (hZ : 0 < Z) (hpp : 0 < pp)
    (hne : (-4) * π * Z * pp / q ^ 2 ≠ 0) :
    1 - 4 * π / q ^ 2 * (Z * (1 - pp)) / ((-4) * π * Z * pp / q ^ 2) = 1 / pp := by
  field_simp
  ring

/-- The ratio P_R/P_K of Resta's function to Kerker's at the same k equals 1 + (k·Rr)²·sin(y)/(ee·y³), with y = q·Rr. -/
theorem resta_to_kerker_ratio (k q Rr ee : ℝ) (hk : 0 < k) (hq : 0 < q) (hRr : 0 < Rr) (hee : 0 < ee) :
    (q ^ 2 + k ^ 2 * sin (q * Rr) / (ee * q * Rr)) / (q ^ 2 + k ^ 2) / (q ^ 2 / (q ^ 2 + k ^ 2)) = 1 + (k * Rr) ^ 2 * sin (q * Rr) / (ee * (q * Rr) ^ 3) := by
  field_simp

/-- For y > 0, the factor sin(y)/y³, which carries the wave-number dependence of P_R/P_K, has the derivative (y·cos y − 3·sin y)/y⁴. -/
theorem deriv_sin_div_cube (y : ℝ) (hy : 0 < y) :
    deriv (fun y ↦ sin y / y ^ 3) y = (y * cos y - 3 * sin y) / y ^ 4 := by
  have hder : HasDerivAt (fun y ↦ sin y / y ^ 3) _ y :=
    (hasDerivAt_id' _).sin.fun_div ((hasDerivAt_id' _).fun_pow 3) (by positivity)
  rw [hder.deriv]
  field_simp
  ring

end RestaSScreeningFunctionAndIts
